import Mathlib

/-!
# Oxide Precipitates in Silicon: Strain Energy, Nucleation Barrier and Oxygen Diffusion

A spherical oxide precipitate in silicon takes up oxygen, absorbing β vacancies and emitting γ interstitials per oxygen atom. Both solids are isotropic and linearly elastic.

ds is the linear misfit of the stress-free precipitate relative to its cavity, es the relative increase of the cavity radius, and eopt = ds/(1 + 4·mus/(3·Kb)), with mus the matrix's shear modulus and Kb the precipitate's bulk modulus.

sg is the interface energy per area, gv the net energy released per precipitate volume, Gst the nucleation barrier. rho is the distance from the centre, rs the precipitate radius.

kt is the thermal energy, q is kt divided by the precipitate volume per oxygen atom, L = ln(S_O·S_V^β·S_I^(−γ)) with the supersaturations S of oxygen, vacancies and interstitials, and w is the strain energy per precipitate volume. In terms of these, the net energy released per precipitate volume is q·L − w.
-/

open Real

namespace OxidePrecipitatesInSiliconStrainEnergy

/-- At es = eopt, the derivatives with respect to es of the matrix's shear energy and the precipitate's compression energy, both per precipitate volume, are equal and opposite. -/
theorem strain_energy_derivatives_balance_at_eopt (ds mus Kb eopt : ℝ) (hds : 0 < ds) (hmus : 0 < mus) (hKb : 0 < Kb)
    (eeopt : eopt = ds / (1 + 4 * mus / (3 * Kb))) :
    deriv (fun es ↦ 6 * mus * es ^ 2) eopt = -deriv (fun es ↦ 9 * Kb * (ds - es) ^ 2 / 2) eopt := by
  subst eeopt
  have hder1 : HasDerivAt (fun es ↦ 6 * mus * es ^ 2) _ (ds / (1 + 4 * mus / (3 * Kb))) :=
    ((hasDerivAt_id' _).fun_pow 2).const_mul (6 * mus)
  have hder2 : HasDerivAt (fun es ↦ 9 * Kb * (ds - es) ^ 2 / 2) _ (ds / (1 + 4 * mus / (3 * Kb))) :=
    ((((hasDerivAt_id' _).const_sub ds).fun_pow 2).const_mul (9 * Kb)).div_const 2
  rw [hder1.deriv, hder2.deriv]
  field_simp
  ring

/-- At es = eopt, the shear energy of the matrix and the compression energy of the precipitate, both per precipitate volume, add up to 6·mus·ds·eopt. -/
theorem total_strain_energy_at_eopt (ds mus Kb eopt : ℝ) (hds : 0 < ds) (hmus : 0 < mus) (hKb : 0 < Kb)
    (eeopt : eopt = ds / (1 + 4 * mus / (3 * Kb))) :
    6 * mus * eopt ^ 2 + 9 * Kb * (ds - eopt) ^ 2 / 2 = 6 * mus * ds * eopt := by
  subst eeopt
  field_simp
  ring

/-- At the radius 2·sg/gv, the volume and interface terms of the precipitate's free energy of formation add up to Gst = 16π·sg³/(3·gv²). -/
theorem formation_energy_at_critical_radius (sg gv Gst : ℝ) (hsg : 0 < sg) (hgv : 0 < gv)
    (eGst : Gst = 16 * π * sg ^ 3 / (3 * gv ^ 2)) :
    (-4) * π * (2 * sg / gv) ^ 3 * gv / 3 + 4 * π * (2 * sg / gv) ^ 2 * sg = Gst := by
  subst eGst
  field_simp
  ring

/-- For the oxygen concentration profile 1 − rs/rho, given relative to the concentration far away, the area of a sphere of radius rho times the gradient at rho equals 4π·rs. -/
theorem sphere_area_times_oxygen_gradient (rho rs : ℝ) (hrho : 0 < rho) (hrs : 0 < rs) :
    4 * π * rho ^ 2 * deriv (fun rho ↦ 1 - rs / rho) rho = 4 * π * rs := by
  have hder : HasDerivAt (fun rho ↦ 1 - rs / rho) _ rho :=
    ((hasDerivAt_const _ rs).fun_div (hasDerivAt_id' _) (by positivity)).const_sub 1
  rw [hder.deriv]
  field_simp
  ring

/-- With sg, kt, q and w held fixed, the derivative with respect to L of ln(q·L − w) minus the nucleation barrier divided by kt is the number of oxygen atoms in a precipitate of radius 2·sg/(q·L − w), plus q/(q·L − w). -/
theorem deriv_log_net_energy_minus_barrier_over_kt (sg kt q L w : ℝ) (hsg : 0 < sg) (hkt : 0 < kt) (hq : 0 < q) (hL : 0 < L) (hw : 0 < w)
    (hne : 3 * kt * (q * L - w) ^ 2 ≠ 0) (hne1 : q * L - w ≠ 0) :
    deriv (fun L ↦ log (q * L - w) - 16 * π * sg ^ 3 / (3 * kt * (q * L - w) ^ 2)) L = 4 * π / 3 * (2 * sg / (q * L - w)) ^ 3 * q / kt + q / (q * L - w) := by
  have hder : HasDerivAt (fun L ↦ log (q * L - w) - 16 * π * sg ^ 3 / (3 * kt * (q * L - w) ^ 2)) _ L :=
    ((((hasDerivAt_id' _).const_mul q).sub_const w).log hne1).fun_sub ((hasDerivAt_const _ (16 * π * sg ^ 3)).fun_div (((((hasDerivAt_id' _).const_mul q).sub_const w).fun_pow 2).const_mul (3 * kt)) hne)
  rw [hder.deriv]
  field_simp
  ring

end OxidePrecipitatesInSiliconStrainEnergy
